import Mathlib

/-!
# Be + H: trial energies for the margin above the Pauli-forbidden 1s³ threshold

A four-electron atom A with nuclear charge z (Be for z = 4) lies far from a hydrogen atom; atomic units are used. Their interaction is multiplied by a coupling y, physical at y = 1. Without antisymmetry between A's electrons and hydrogen's electron, the latter can join two of A's electrons in one 1s orbital, a Pauli-forbidden 1s³ configuration. With orbital exponent x (orbital ∝ exp(−x·r)), its trial energy has kinetic part 3x²/2, nuclear attraction −(2 + y)·z·x and repulsion (5/8)(1 + 2y)·x. At y = 1 its minimum over x is −(3/2)(z − 5/8)². The allowed 1s²2s² determinant of hydrogenic orbitals with a common effective charge has electron repulsion g times that charge (g ≈ 1.571) and minimised energy −(5/4)(z − 2g/5)². The model margin is this energy minus the 1s³ minimum. These energy expressions are taken as given.
-/

open Real

namespace BeHTrialEnergiesForThe

/-- The model margin, the minimised 1s²2s² trial energy minus the minimised 1s³ trial energy, equals z²/4 − (15/8 − g)·z + (3/2)(5/8)² − g²/5. -/
theorem model_margin_as_quadratic_in_nuclear_charge (z g : ℝ) (hz : 0 < z) (hg : 0 < g) :
    (-5) / 4 * (z - 2 * g / 5) ^ 2 + 3 / 2 * (z - 5 / 8) ^ 2 = z ^ 2 / 4 - (15 / 8 - g) * z + 3 / 2 * (5 / 8) ^ 2 - g ^ 2 / 5 := by
  ring

/-- At coupling y, the sum of the kinetic, attraction and repulsion terms of the 1s³ trial energy equals 3x²/2 − (u + v·y)·x, where u = 2z − 5/8 and v = z − 5/4. -/
theorem forbidden_trial_energy_is_affine_in_coupling (x z y : ℝ) (hx : 0 < x) (hz : 0 < z) (hy : 0 < y) :
    3 * x ^ 2 / 2 - (2 + y) * z * x + 5 / 8 * (1 + 2 * y) * x = 3 * x ^ 2 / 2 - (2 * z - 5 / 8 + (z - 5 / 4) * y) * x := by
  ring

end BeHTrialEnergiesForThe
